import Mathlib

/-!
# Spin-torque precession of an easy-plane magnetic layer: angular rates and thermal distribution

A uniformly magnetised easy-plane layer with a perpendicular polariser obeys the Landau–Lifshitz–Gilbert equation with spin torque. Here th is the polar angle θ from the normal, thdot is dθ/dt, and phdot is the azimuth's rate dφ/dt. Further, sa is the Gilbert damping α, sg the gyromagnetic ratio γ, sj the constant damping-like torque field a_J, b0 the axial field B₀, and bd the demagnetising field less perpendicular anisotropy, B_d. With x = u = cos θ, Bs is the effective field B = B₀ − B_d·u, and u0s (also sw) is u₀ = (B₀ + a_J/α)/B_d. The energy is E = ℳ(B_d·u²/2 − B₀u), with sm the moment ℳ.

Thermal noise is isotropic diffusion with coefficient D = κσ², where sk is κ = αγB_d/(1 + α²) and ss is the width σ of the unnormalised Gaussian Pg; st is k_BT. The parameters and θ are assumed positive.
-/

open Real

namespace SpinTorquePrecessionOfAnEasy

/-- The rates dθ/dt = −κ sin θ (u₀ − cos θ) and dφ/dt = −γa_J/α + γB_d(u₀ − cos θ)/(1 + α²) satisfy the polar component of the Landau–Lifshitz–Gilbert equation with spin torque, dθ/dt = −(α dφ/dt + γa_J) sin θ. -/
theorem explicit_rates_satisfy_polar_llg_component (th sa sg sj b0 bd u0s phdot thdot : ℝ) (hth : 0 < th) (hsa : 0 < sa) (hsg : 0 < sg)
    (hsj : 0 < sj) (hb0 : 0 < b0) (hbd : 0 < bd) (eu0s : u0s = (b0 + sj / sa) / bd)
    (ephdot : phdot = (-sg) * sj / sa + sg * bd * (u0s - cos th) / (1 + sa ^ 2))
    (ethdot : thdot = (-sa) * sg * bd / (1 + sa ^ 2) * sin th * (u0s - cos th)) :
    thdot = (-(sa * phdot + sg * sj)) * sin th := by
  subst ethdot ephdot eu0s
  field_simp
  ring

/-- The rates dθ/dt = −κ sin θ (u₀ − cos θ) and dφ/dt = −γa_J/α + γB_d(u₀ − cos θ)/(1 + α²) satisfy the azimuthal component of the Landau–Lifshitz–Gilbert equation, (dφ/dt) sin θ = γB sin θ + α dθ/dt, with B = B₀ − B_d cos θ. -/
theorem explicit_rates_satisfy_azimuthal_llg_component (th sa sg sj b0 bd Bs u0s phdot thdot : ℝ) (hth : 0 < th) (hsa : 0 < sa) (hsg : 0 < sg)
    (hsj : 0 < sj) (hb0 : 0 < b0) (hbd : 0 < bd) (eBs : Bs = b0 - bd * cos th)
    (eu0s : u0s = (b0 + sj / sa) / bd)
    (ephdot : phdot = (-sg) * sj / sa + sg * bd * (u0s - cos th) / (1 + sa ^ 2))
    (ethdot : thdot = (-sa) * sg * bd / (1 + sa ^ 2) * sin th * (u0s - cos th)) :
    phdot * sin th = sg * Bs * sin th + sa * thdot := by
  subst ethdot ephdot eu0s eBs
  field_simp
  ring

/-- The Gaussian P(u) = exp[−(u − u₀)²/(2σ²)] satisfies κσ² dP/du = κ(u₀ − u)P, the condition that drift and diffusion with D = κσ² cancel in the probability flux. -/
theorem gaussian_balances_drift_and_diffusion (sw ss sk x Pg : ℝ) (hsw : 0 < sw) (hss : 0 < ss) (hsk : 0 < sk)
    (ePg : Pg = exp ((-(x - sw) ^ 2) / (2 * ss ^ 2))) :
    sk * ss ^ 2 * deriv (fun x ↦ exp ((-(x - sw) ^ 2) / (2 * ss ^ 2))) x = sk * (sw - x) * Pg := by
  subst ePg
  have hder : HasDerivAt (fun x ↦ exp ((-(x - sw) ^ 2) / (2 * ss ^ 2))) _ x :=
    ((((hasDerivAt_id' _).sub_const sw).fun_pow 2).fun_neg.div_const (2 * ss ^ 2)).exp
  rw [hder.deriv]
  field_simp
  ring

/-- The Boltzmann exponent −E/(k_BT) has the same derivative with respect to u as the exponent of a Gaussian with centre B₀/B_d and σ² = k_BT/(ℳB_d). -/
theorem boltzmann_and_gaussian_exponents_have_equal_derivative (b0 bd sm st x : ℝ) (hb0 : 0 < b0) (hbd : 0 < bd) (hsm : 0 < sm) (hst : 0 < st) :
    deriv (fun x ↦ (-sm) * (bd * x ^ 2 / 2 - b0 * x) / st) x = deriv (fun x ↦ (-(x - b0 / bd) ^ 2) / (2 * st / (sm * bd))) x := by
  have hder1 : HasDerivAt (fun x ↦ (-sm) * (bd * x ^ 2 / 2 - b0 * x) / st) _ x :=
    ((((((hasDerivAt_id' _).fun_pow 2).const_mul bd).div_const 2).fun_sub ((hasDerivAt_id' _).const_mul b0)).const_mul (-sm)).div_const st
  have hder2 : HasDerivAt (fun x ↦ (-(x - b0 / bd) ^ 2) / (2 * st / (sm * bd))) _ x :=
    (((hasDerivAt_id' _).sub_const (b0 / bd)).fun_pow 2).fun_neg.div_const (2 * st / (sm * bd))
  rw [hder1.deriv, hder2.deriv]
  grind

end SpinTorquePrecessionOfAnEasy
